import Mathlib

/-!
# Particle in a box: two-term heat capacity and the wall and edge terms of a cube

A nonrelativistic particle of mass m, without internal states, is in canonical equilibrium at temperature T in a box of length L with infinitely high walls and zero potential inside. The theorems use one variable, u = L/λ, where λ = h/√(2πmkT) is the thermal wavelength, h is Planck's constant and k is Boltzmann's constant. Apart from a remainder exponentially small at large u, the partition function is Z₀ = u − 1/2. For u > 1/2, the heat capacity C₀ obtained from Z₀ can be written using u or using z₀ = Z₀/u = 1 − 1/(2u). For a cube of edge L the partition function factorises, and the corresponding approximation is Z₀³. The cube has volume V = L³, wall area A = 6L² and total edge length ℓ = 12L. The theorems are algebraic identities for these expressions.
-/

open Real

namespace ParticleInABoxTwoTerm

/-- For u > 0 with nonvanishing denominators (u ≠ 1/2), the two expressions for C₀/k agree: u(4u − 3)/[2(2u − 1)²] = 3/(4z₀) − 1/(4z₀²), where z₀ = 1 − 1/(2u). -/
theorem two_term_heat_capacity_forms_agree (u : ℝ) (hu : 0 < u) (hne : 2 * (2 * u - 1) ^ 2 ≠ 0) (hne1 : 4 * (1 - 1 / (2 * u)) ≠ 0)
    (hne2 : 4 * (1 - 1 / (2 * u)) ^ 2 ≠ 0) :
    u * (4 * u - 3) / (2 * (2 * u - 1) ^ 2) = 3 / (4 * (1 - 1 / (2 * u))) - 1 / (4 * (1 - 1 / (2 * u)) ^ 2) := by
  field_simp
  ring

/-- For u > 0, Z₀³ = (u − 1/2)³ expands into the volume term u³ = V/λ³, the wall term −6u²/4 = −A/(4λ²), the edge term 12u/16 = ℓ/(16λ) and the constant −1/8. -/
theorem cubed_two_term_partition_function_expansion (u : ℝ) (hu : 0 < u) :
    (u - 1 / 2) ^ 3 = u ^ 3 - 6 * u ^ 2 / 4 + 12 * u / 16 - 1 / 8 := by
  ring

end ParticleInABoxTwoTerm
